import Mathlib

/-!
# Cost of launch delay and of a slower yield ramp, with and without a closing date

After a launch delay ds, a chip's good output approaches the mature rate Q as Q[1 − exp(−u/ts)], where u is the time since launch and ts the ramp time constant (tp is an alternative one). The discounted price at calendar time t is p·exp(−gs·t); gs is the price erosion rate plus the discount rate. Revenue means the present value of sales, in units of pQ. For endless sales it is exp(−gs·ds)/[gs(1 + gs·ts)]. If sales close at calendar time Ts, after a selling period Ls = Ts − ds, it is exp(−gs·ds){[1 − exp(−gs·Ls)]/gs − [1 − exp(−x)]/k}, with k = gs + 1/ts and x = k·Ls. Both expressions are taken as given. The marginal cost of delay, or of a slower ramp, is minus the derivative of revenue with respect to ds, or ts.
-/

open Real

namespace CostOfLaunchDelayAndOf

/-- With endless sales, the marginal cost of delay is exp(−gs·ds)/(1 + gs·ts). -/
theorem delay_cost_endless_market (gs ts ds : ℝ) (hgs : 0 < gs) (hts : 0 < ts) (hds : 0 < ds) :
    -deriv (fun ds ↦ exp ((-gs) * ds) / (gs * (1 + gs * ts))) ds = exp ((-gs) * ds) / (1 + gs * ts) := by
  have hder : HasDerivAt (fun ds ↦ exp ((-gs) * ds) / (gs * (1 + gs * ts))) _ ds :=
    ((hasDerivAt_id' _).const_mul (-gs)).exp.div_const (gs * (1 + gs * ts))
  rw [hder.deriv]
  field_simp

/-- With endless sales, the marginal cost of a slower ramp is exp(−gs·ds)/(1 + gs·ts)². -/
theorem ramp_cost_endless_market (gs ts ds : ℝ) (hgs : 0 < gs) (hts : 0 < ts) (hds : 0 < ds) :
    -deriv (fun ts ↦ exp ((-gs) * ds) / (gs * (1 + gs * ts))) ts = exp ((-gs) * ds) / (1 + gs * ts) ^ 2 := by
  have hder : HasDerivAt (fun ts ↦ exp ((-gs) * ds) / (gs * (1 + gs * ts))) _ ts :=
    (hasDerivAt_const _ (exp ((-gs) * ds))).fun_div ((((hasDerivAt_id' _).const_mul gs).const_add 1).const_mul gs) (by positivity)
  rw [hder.deriv]
  field_simp
  ring

/-- With endless sales, the marginal cost of delay is 1 + gs·ts times the marginal cost of a slower ramp. -/
theorem delay_to_ramp_cost_ratio_endless_market (gs ts ds : ℝ) (hgs : 0 < gs) (hts : 0 < ts) (hds : 0 < ds)
    (hne : deriv (fun ts ↦ exp ((-gs) * ds) / (gs * (1 + gs * ts))) ts ≠ 0) :
    deriv (fun ds ↦ exp ((-gs) * ds) / (gs * (1 + gs * ts))) ds / deriv (fun ts ↦ exp ((-gs) * ds) / (gs * (1 + gs * ts))) ts = 1 + gs * ts := by
  have hder1 : HasDerivAt (fun ds ↦ exp ((-gs) * ds) / (gs * (1 + gs * ts))) _ ds :=
    ((hasDerivAt_id' _).const_mul (-gs)).exp.div_const (gs * (1 + gs * ts))
  have hder2 : HasDerivAt (fun ts ↦ exp ((-gs) * ds) / (gs * (1 + gs * ts))) _ ts :=
    (hasDerivAt_const _ (exp ((-gs) * ds))).fun_div ((((hasDerivAt_id' _).const_mul gs).const_add 1).const_mul gs) (by positivity)
  rw [hder1.deriv, hder2.deriv]
  field_simp
  ring

/-- The expression exp(−Ls/ts)/k is the revenue lost to the ramp that would fall after closing, divided by exp(−gs·Ts). At fixed Ls, its derivative with respect to ts is the expression itself times (1 + x)/(k·ts²). -/
theorem deriv_ramp_loss_after_closing (gs ts Ls : ℝ) (hgs : 0 < gs) (hts : 0 < ts) (hLs : 0 < Ls) :
    deriv (fun ts ↦ exp ((-Ls) / ts) / (gs + 1 / ts)) ts = exp ((-Ls) / ts) / (gs + 1 / ts) * (1 + (gs + 1 / ts) * Ls) / ((gs + 1 / ts) * ts ^ 2) := by
  have hder : HasDerivAt (fun ts ↦ exp ((-Ls) / ts) / (gs + 1 / ts)) _ ts :=
    ((hasDerivAt_const _ (-Ls)).fun_div (hasDerivAt_id' _) (by positivity)).exp.fun_div (((hasDerivAt_const _ 1).fun_div (hasDerivAt_id' _) (by positivity)).const_add gs) (by positivity)
  rw [hder.deriv]
  field_simp
  ring

/-- With the closing date Ts held fixed, the marginal cost of delay is its endless-market value times 1 − exp(−x), where x = k(Ts − ds). -/
theorem delay_cost_fixed_closing_date (gs ts ds Ts : ℝ) (hgs : 0 < gs) (hts : 0 < ts) (hds : 0 < ds) (hTs : 0 < Ts) :
    -deriv (fun ds ↦ exp ((-gs) * ds) * ((1 - exp ((-gs) * (Ts - ds))) / gs - (1 - exp ((-(gs + 1 / ts)) * (Ts - ds))) / (gs + 1 / ts))) ds = exp ((-gs) * ds) * (1 - exp ((-(gs + 1 / ts)) * (Ts - ds))) / (1 + gs * ts) := by
  have hder : HasDerivAt (fun ds ↦ exp ((-gs) * ds) * ((1 - exp ((-gs) * (Ts - ds))) / gs - (1 - exp ((-(gs + 1 / ts)) * (Ts - ds))) / (gs + 1 / ts))) _ ds :=
    ((hasDerivAt_id' _).const_mul (-gs)).exp.fun_mul ((((((hasDerivAt_id' _).const_sub Ts).const_mul (-gs)).exp.const_sub 1).div_const gs).fun_sub (((((hasDerivAt_id' _).const_sub Ts).const_mul (-(gs + 1 / ts))).exp.const_sub 1).div_const (gs + 1 / ts)))
  rw [hder.deriv]
  field_simp
  ring

/-- With the delay and the selling period Ls held fixed, the marginal cost of a slower ramp is its endless-market value times 1 − (1 + x)·exp(−x). -/
theorem ramp_cost_fixed_closing_date (gs ts ds Ls : ℝ) (hgs : 0 < gs) (hts : 0 < ts) (hds : 0 < ds) (hLs : 0 < Ls) :
    -deriv (fun ts ↦ exp ((-gs) * ds) * ((1 - exp ((-gs) * Ls)) / gs - (1 - exp ((-(gs + 1 / ts)) * Ls)) / (gs + 1 / ts))) ts = exp ((-gs) * ds) * (1 - (1 + (gs + 1 / ts) * Ls) * exp ((-(gs + 1 / ts)) * Ls)) / (1 + gs * ts) ^ 2 := by
  have hder : HasDerivAt (fun ts ↦ exp ((-gs) * ds) * ((1 - exp ((-gs) * Ls)) / gs - (1 - exp ((-(gs + 1 / ts)) * Ls)) / (gs + 1 / ts))) _ ts :=
    (((((((hasDerivAt_const _ 1).fun_div (hasDerivAt_id' _) (by positivity)).const_add gs).fun_neg.mul_const Ls).exp.const_sub 1).fun_div (((hasDerivAt_const _ 1).fun_div (hasDerivAt_id' _) (by positivity)).const_add gs) (by positivity)).const_sub ((1 - exp ((-gs) * Ls)) / gs)).const_mul (exp ((-gs) * ds))
  rw [hder.deriv]
  field_simp
  ring

/-- Let δ = x/[exp(x) − 1 − x], the relative correction that a fixed closing date makes to the ratio of delay cost to ramp cost. Its large-x approximation x·exp(−x), divided by δ, equals 1 − (1 + x)·exp(−x). -/
theorem first_to_full_cost_ratio_correction (x : ℝ) (hx : 0 < x) (hne : x / (exp x - 1 - x) ≠ 0) (hne1 : exp x - 1 - x ≠ 0) :
    x * exp (-x) / (x / (exp x - 1 - x)) = 1 - (1 + x) * exp (-x) := by
  simp only [Real.exp_add, Real.exp_sub, Real.exp_neg]
  field_simp
  ring

/-- At a fixed calendar time Ts, minus the derivative of the output expression 1 − exp(−(Ts − ds)/ts), in units of Q, with respect to the delay ds is exp(−(Ts − ds)/ts)/ts. -/
theorem output_lost_per_unit_delay (ts ds Ts : ℝ) (hts : 0 < ts) (hds : 0 < ds) (hTs : 0 < Ts) :
    -deriv (fun ds ↦ 1 - exp ((-(Ts - ds)) / ts)) ds = exp ((-(Ts - ds)) / ts) / ts := by
  have hder : HasDerivAt (fun ds ↦ 1 - exp ((-(Ts - ds)) / ts)) _ ds :=
    (((hasDerivAt_id' _).const_sub Ts).fun_neg.div_const ts).exp.const_sub 1
  rw [hder.deriv]
  ring

/-- At a fixed time u after launch, minus the derivative of the output, in units of Q, with respect to the ramp time constant ts is u·exp(−u/ts)/ts². -/
theorem output_lost_per_unit_ramp_time (ts u : ℝ) (hts : 0 < ts) (hu : 0 < u) :
    -deriv (fun ts ↦ 1 - exp ((-u) / ts)) ts = u * exp ((-u) / ts) / ts ^ 2 := by
  have hder : HasDerivAt (fun ts ↦ 1 - exp ((-u) / ts)) _ ts :=
    ((hasDerivAt_const _ (-u)).fun_div (hasDerivAt_id' _) (by positivity)).exp.const_sub 1
  rw [hder.deriv]
  ring

/-- With endless sales and an unchanged launch date, changing the ramp time constant from ts to tp changes the revenue, divided by exp(−gs·ds), by (ts − tp)/[(1 + gs·ts)(1 + gs·tp)]. -/
theorem revenue_gain_from_changed_ramp_endless_market (gs ts tp : ℝ) (hgs : 0 < gs) (hts : 0 < ts) (htp : 0 < tp) :
    1 / (gs * (1 + gs * tp)) - 1 / (gs * (1 + gs * ts)) = (ts - tp) / ((1 + gs * ts) * (1 + gs * tp)) := by
  field_simp
  ring

end CostOfLaunchDelayAndOf
